import Mathlib

/-!
# Silicon deposition rate in a stirred silane–hydrogen plasma: response to feed and dissociation

A silane–hydrogen plasma deposits silicon in a perfectly stirred reactor in steady state, at constant pressure and gas temperature. Silane is lost from the gas only through dissociation by electron impact, and all its silicon ends in the film. The feed is dilute in silane.

ph is the total feed in molecules per unit time, x the silane fraction of the feed, and nn the number of gas molecules in the reactor. nu is the dissociation frequency of silane, that is, the rate coefficient for electron impact times the electron density.

In the dilute limit, the fraction of the fed silane that is deposited is nu·nn/(ph + nu·nn). The deposition rate, in silicon atoms per unit time over the whole film area, is then x·ph·nu·nn/(ph + nu·nn).
-/

open Real

namespace SiliconDepositionRateInAStirred

/-- The derivative of the logarithm of the deposition rate with respect to the logarithm of the total feed, at fixed silane fraction, dissociation frequency and number of gas molecules, equals the fraction of the fed silane that is deposited. -/
theorem deposition_rate_exponent_in_total_feed (x nu ph nn : ℝ) (hx : 0 < x) (hnu : 0 < nu) (hph : 0 < ph) (hnn : 0 < nn) :
    ph * deriv (fun ph ↦ log (x * ph * nu * nn / (ph + nu * nn))) ph = nu * nn / (ph + nu * nn) := by
  have hder : HasDerivAt (fun ph ↦ log (x * ph * nu * nn / (ph + nu * nn))) _ ph :=
    (((((hasDerivAt_id' _).const_mul x).mul_const nu).mul_const nn).fun_div ((hasDerivAt_id' _).add_const (nu * nn)) (by positivity)).log (by positivity)
  rw [hder.deriv]
  field_simp
  ring

/-- The derivative of the logarithm of the deposition rate with respect to the logarithm of the dissociation frequency, at fixed feed, silane fraction and number of gas molecules, equals the fraction of the fed silane that leaves the reactor undissociated, ph/(ph + nu·nn). -/
theorem deposition_rate_exponent_in_dissociation_frequency (x nu ph nn : ℝ) (hx : 0 < x) (hnu : 0 < nu) (hph : 0 < ph) (hnn : 0 < nn) :
    nu * deriv (fun nu ↦ log (x * ph * nu * nn / (ph + nu * nn))) nu = ph / (ph + nu * nn) := by
  have hder : HasDerivAt (fun nu ↦ log (x * ph * nu * nn / (ph + nu * nn))) _ nu :=
    ((((hasDerivAt_id' _).const_mul (x * ph)).mul_const nn).fun_div (((hasDerivAt_id' _).mul_const nn).const_add ph) (by positivity)).log (by positivity)
  rw [hder.deriv]
  field_simp
  ring

end SiliconDepositionRateInAStirred
